import Mathlib

/-!
# Reaction field and free energy of a polarisable dipole in a spherical cavity

A polarisable point dipole sits at the centre of a spherical cavity of radius b in a linear, isotropic solvent of relative permittivity es; e0 is the vacuum permittivity (SI units). r is the distance from the centre, th the angle from the dipole axis. The solvent polarisation is taken as (3/2)·e0·b³·Rs·u, where u has radial component 2cos(th)/r³ and polar component sin(th)/r³. Its wall charge produces the uniform reaction field Rs in the cavity. The reaction-field factor, written fsym or fs, is gs/(4π·e0·b³), with gs = 2(es−1)/(2es+1). A dipole of total moment ms has the equilibrium reaction field fsym·ms.

In the last theorem, ms is instead the permanent (vacuum) moment, ps the induced moment and als the polarisability. The free energy Gfun sums the solute's polarisation energy ps²/(2als), the solvent's polarisation energy Rs²/(2fs) and the coupling −(ms+ps)·Rs.
-/

open Real

namespace ReactionFieldAndFreeEnergyOf

/-- Away from the centre and off the dipole axis, the radial term of the divergence of u in spherical coordinates is the negative of its polar term, so the two cancel. -/
theorem dipole_pattern_divergence_terms_cancel (r th : ℝ) (hr : 0 < r) (hth : 0 < th) (hne : r * sin th ≠ 0) :
    deriv (fun r ↦ r ^ 2 * 2 * cos th / r ^ 3) r / r ^ 2 = (-deriv (fun th ↦ sin th * sin th / r ^ 3) th) / (r * sin th) := by
  have hder1 : HasDerivAt (fun r ↦ r ^ 2 * 2 * cos th / r ^ 3) _ r :=
    ((((hasDerivAt_id' _).fun_pow 2).mul_const 2).mul_const (cos th)).fun_div ((hasDerivAt_id' _).fun_pow 3) (by positivity)
  have hder2 : HasDerivAt (fun th ↦ sin th * sin th / r ^ 3) _ th :=
    ((hasDerivAt_id' _).sin.fun_mul (hasDerivAt_id' _).sin).div_const (r ^ 3)
  rw [hder1.deriv, hder2.deriv]
  grind

/-- For the potentials −Rs·r·cos(th) inside the cavity and −Rs·b³·cos(th)/r² outside, e0 times the jump of the radial field at r = b (outside minus inside) equals the wall charge density −3·e0·Rs·cos(th). -/
theorem wall_charge_from_radial_field_jump (b e0 Rs th : ℝ) (hb : 0 < b) (he0 : 0 < e0) (hRs : 0 < Rs) (hth : 0 < th) :
    e0 * ((-deriv (fun r ↦ (-Rs) * b ^ 3 * cos th / r ^ 2) b) + deriv (fun r ↦ (-Rs) * r * cos th) b) = (-3) * e0 * Rs * cos th := by
  have hder1 : HasDerivAt (fun r ↦ (-Rs) * b ^ 3 * cos th / r ^ 2) _ b :=
    (hasDerivAt_const _ ((-Rs) * b ^ 3 * cos th)).fun_div ((hasDerivAt_id' _).fun_pow 2) (by positivity)
  have hder2 : HasDerivAt (fun r ↦ (-Rs) * r * cos th) _ b :=
    ((hasDerivAt_id' _).const_mul (-Rs)).mul_const (cos th)
  rw [hder1.deriv, hder2.deriv]
  field_simp
  ring

/-- The factor 1 − gs, by which the wall charge reduces the dipole's field in the solvent, equals 3/(2es + 1). -/
theorem dipole_screening_factor_eq (es gs : ℝ) (hes : 0 < es) (egs : gs = 2 * (es - 1) / (2 * es + 1)) :
    1 - gs = 3 / (2 * es + 1) := by
  subst egs
  field_simp
  ring

/-- At the reaction field fsym·ms, the coefficient of u in the solvent polarisation, (3/2)·e0·b³·fsym·ms, equals 3·gs·ms/(8π). -/
theorem polarisation_amplitude_at_equilibrium_reaction_field (b e0 ms es gs fsym : ℝ) (hb : 0 < b) (he0 : 0 < e0) (hms : 0 < ms) (hes : 0 < es)
    (egs : gs = 2 * (es - 1) / (2 * es + 1)) (efsym : fsym = gs / (4 * π * e0 * b ^ 3)) :
    3 / 2 * e0 * b ^ 3 * fsym * ms = 3 * gs * ms / (8 * π) := by
  subst efsym egs
  field_simp
  ring

/-- The polarisation coefficient 3·gs·ms/(8π) equals e0·(es − 1) times 3·ms/((2es + 1)·4π·e0), the coefficient of u in the total field in the solvent. -/
theorem polarisation_amplitude_matches_linear_response (e0 ms es gs : ℝ) (he0 : 0 < e0) (hms : 0 < ms) (hes : 0 < es)
    (egs : gs = 2 * (es - 1) / (2 * es + 1)) :
    3 * gs * ms / (8 * π) = e0 * (es - 1) * 3 * ms / ((2 * es + 1) * 4 * π * e0) := by
  subst egs
  field_simp
  ring

/-- For fs·als ≠ 1, the free energy is the sum of a term proportional to (ps − als·Rs)², a term proportional to (Rs − fs·ms/(1 − fs·als))² and the constant −fs·ms²/(2(1 − fs·als)), where ms is the permanent moment. The two squares have the coefficients 1/(2als) and (1 − fs·als)/(2fs). -/
theorem free_energy_completed_squares (Rs ms fs als ps Gfun : ℝ) (hRs : 0 < Rs) (hms : 0 < ms) (hfs : 0 < fs) (hals : 0 < als)
    (hne : 1 - fs * als ≠ 0) (hne1 : 2 * (1 - fs * als) ≠ 0)
    (eGfun : Gfun = ps ^ 2 / (2 * als) + Rs ^ 2 / (2 * fs) - (ms + ps) * Rs) :
    Gfun = (ps - als * Rs) ^ 2 / (2 * als) + (1 - fs * als) / (2 * fs) * (Rs - fs * ms / (1 - fs * als)) ^ 2 - fs * ms ^ 2 / (2 * (1 - fs * als)) := by
  subst eGfun
  grind

end ReactionFieldAndFreeEnergyOf
